import Mathlib

/-!
# Steady self-heating of a silicon membrane during an exothermic etch

A silicon plate at a single temperature T = T₀ + ΔT is etched in XeF₂ vapour, with its surroundings at T₀. The gas supply, the thickness and all coefficients are held fixed. The etch heats the plate with the Arrhenius power Q₀·exp[E/(kT₀) − E/(kT)], where Q₀ is the power at T₀, E > 0 is the activation energy and k is Boltzmann's constant. The heat loss is G·ΔT, where G is the thermal conductance to the surroundings.

In the theorems, x = E·ΔT/(kT₀²) is the dimensionless temperature rise and w = kT₀/E. Both are taken positive, and T/T₀ = 1 + w·x. With the heating parameter ψ = Q₀E/(GkT₀²), heating balances loss when ψ = x·exp(−x/(1 + w·x)). The exponential model is the limit w → 0 at fixed x, in which this steady-state condition becomes ψ = x·exp(−x).
-/

open Real

namespace SteadySelfHeatingOfASilicon

/-- The Arrhenius exponent E/(kT₀) − E/(kT), written as 1/w − 1/(w(1 + w·x)), equals x/(1 + w·x). -/
theorem arrhenius_exponent_in_dimensionless_rise (x w : ℝ) (hx : 0 < x) (hw : 0 < w) :
    1 / w - 1 / (w * (1 + w * x)) = x / (1 + w * x) := by
  field_simp
  ring

/-- In the exponential model, the steady-state curve ψ = x·exp(−x) has the derivative (1 − x)·exp(−x) with respect to the rise x. -/
theorem exponential_model_steady_curve_derivative (x : ℝ) (hx : 0 < x) :
    deriv (fun x ↦ x * exp (-x)) x = (1 - x) * exp (-x) := by
  have hder : HasDerivAt (fun x ↦ x * exp (-x)) _ x :=
    (hasDerivAt_id' _).fun_mul (hasDerivAt_id' _).fun_neg.exp
  rw [hder.deriv]
  ring

/-- Along the Arrhenius steady-state curve, ln ψ = ln x − x/(1 + w·x), the logarithmic slope x·d(ln ψ)/dx equals 1 − x/(1 + w·x)². -/
theorem arrhenius_steady_curve_logarithmic_slope (x w : ℝ) (hx : 0 < x) (hw : 0 < w) :
    x * deriv (fun x ↦ log x - x / (1 + w * x)) x = 1 - x / (1 + w * x) ^ 2 := by
  have hder : HasDerivAt (fun x ↦ log x - x / (1 + w * x)) _ x :=
    ((hasDerivAt_id' _).log (by positivity)).fun_sub ((hasDerivAt_id' _).fun_div (((hasDerivAt_id' _).const_mul w).const_add 1) (by positivity))
  rw [hder.deriv]
  field_simp
  ring

/-- The Arrhenius exponent x/(1 + w·x) has the derivative 1/(1 + w·x)² with respect to the rise x. -/
theorem arrhenius_exponent_derivative (x w : ℝ) (hx : 0 < x) (hw : 0 < w) :
    deriv (fun x ↦ x / (1 + w * x)) x = 1 / (1 + w * x) ^ 2 := by
  have hder : HasDerivAt (fun x ↦ x / (1 + w * x)) _ x :=
    (hasDerivAt_id' _).fun_div (((hasDerivAt_id' _).const_mul w).const_add 1) (by positivity)
  rw [hder.deriv]
  ring

/-- The difference between 1/(4w) and the feedback term x/(1 + w·x)² in the logarithmic slope of the steady-state curve equals (1 − w·x)²/(4w(1 + w·x)²), a square divided by a positive quantity. -/
theorem feedback_term_gap_as_square_ratio (x w : ℝ) (hx : 0 < x) (hw : 0 < w) :
    1 / (4 * w) - x / (1 + w * x) ^ 2 = (1 - w * x) ^ 2 / (4 * w * (1 + w * x) ^ 2) := by
  field_simp
  ring

end SteadySelfHeatingOfASilicon
